import Mathlib

/-!
# Flatness of a rastered sputter crater: raster margin and depth deficit in a layered target

A Gaussian ion beam of standard deviation s is rastered uniformly over a square of width L. A square gate of width G < L is centred in it, leaving the margin (L − G)/2. The beam tail beyond a raster edge, seen from the centre, is at most exp(−E/s²) times that seen from the nearest middle of a gate side, where E = (G/2)(L − G)/2 + G²/8.

For a layered target, each ion removes the volume w1 in a top layer of thickness d1 and w2 in the layer below, without redeposition. The crater centre reaches depth z after the dose Dz (ions per unit area). The middle of a gate side receives (1 − f)·Dz, so f is its relative dose deficit. Both points are taken to lie in the second layer.
-/

open Real

namespace FlatnessOfARasteredSputterCrater

/-- Half the gate width times the margin, plus G²/8, equals G(2L − G)/8. This expresses the quantity E in the exponent of the tail bound through the raster and gate widths. -/
theorem tail_exponent_in_raster_and_gate_widths (L G : ℝ) (hL : 0 < L) (hG : 0 < G) :
    G / 2 * ((L - G) / 2) + G ^ 2 / 8 = G * (2 * L - G) / 8 := by
  ring

/-- With the centre dose Dz = d1/w1 + (z − d1)/w2, the side depth d1 + w2·((1 − f)·Dz − d1/w1) falls short of z by the relative amount f·w2·Dz/z. This is the relative dose deficit f times the ratio of w2 to the average volume removed per ion, z/Dz. -/
theorem relative_depth_deficit_in_two_layer_target (w1 w2 d1 z f Dz : ℝ) (hw1 : 0 < w1) (hw2 : 0 < w2) (hd1 : 0 < d1) (hz : 0 < z)
    (hf : 0 < f) (eDz : Dz = d1 / w1 + (z - d1) / w2) :
    (z - (d1 + w2 * ((1 - f) * Dz - d1 / w1))) / z = f * w2 * Dz / z := by
  subst eDz
  field_simp
  ring

end FlatnessOfARasteredSputterCrater
